import Mathlib

/-!
# Heavy-ball descent on a quadratic energy surface: identities for contraction and noise

A variational energy is minimised by heavy-ball descent with step et, momentum b and additive zero-mean gradient noise. The energy surface is quadratic, with positive Hessian eigenvalues from μ to L; s = √(L/μ). The displacement y along a mode of curvature lam obeys y(k+1) = a·y(k) − b·y(k−1) − et·ζ(k), where a = 1+b−et·lam. The noise ζ is uncorrelated with the past and has variance c/N, for N samples per step.

The characteristic equation z²−a·z+b = 0 has roots z1 and z2, so z1·z2 = b and (1−z1)(1−z2) = et·lam. Both lie within radius r precisely when b ≤ r² and |a| ≤ r+b/r. The fastest setting has asymptotic contraction per step ρ = (s−1)/(s+1), with b = ρ² and et = 4/(√L+√μ)². A stable mode has stationary variance (c/N)·et²(1+b)/[(1−b)((1+b)²−a²)].
-/

open Real

namespace HeavyBallDescentOnAQuadratic

/-- For positive momentum b and radius r, the lower limit 1 + b − (r + b/r) on et·lam factorises as (1 − r)(1 − b/r). -/
theorem lower_step_limit_factorises (b r : ℝ) (hb : 0 < b) (hr : 0 < r) :
    1 + b - (r + b / r) = (1 - r) * (1 - b / r) := by
  field_simp
  ring

/-- For positive momentum b and radius r, the upper limit 1 + b + (r + b/r) on et·lam factorises as (1 + r)(1 + b/r). -/
theorem upper_step_limit_factorises (b r : ℝ) (hb : 0 < b) (hr : 0 < r) :
    1 + b + (r + b / r) = (1 + r) * (1 + b / r) := by
  field_simp
  ring

/-- At the fastest setting, where b = ρ² and et·μ = 4/(s + 1)², the coefficient a = 1 + b − et·μ of the softest mode equals 2ρ. -/
theorem softest_mode_coefficient_at_fastest_setting (s : ℝ) (hs : 0 < s) :
    1 + ((s - 1) / (s + 1)) ^ 2 - 4 / (s + 1) ^ 2 = 2 * (s - 1) / (s + 1) := by
  field_simp
  ring

/-- At the fastest setting, where b = ρ² and et·L = 4s²/(s + 1)², the coefficient a = 1 + b − et·L of the stiffest mode equals −2ρ. -/
theorem stiffest_mode_coefficient_at_fastest_setting (s : ℝ) (hs : 0 < s) :
    1 + ((s - 1) / (s + 1)) ^ 2 - 4 * s ^ 2 / (s + 1) ^ 2 = (-2) * (s - 1) / (s + 1) := by
  field_simp
  ring

/-- For positive curvature, step and momentum and nonzero denominators, the expression for the stationary variance of a mode, in units of c/N, simplifies to et(1 + b)/[(1 − b)·lam·(2(1 + b) − et·lam)]. -/
theorem stationary_variance_expression_simplifies (lam et b : ℝ) (hlam : 0 < lam) (het : 0 < et) (hb : 0 < b)
    (hne : (1 - b) * ((1 + b) ^ 2 - (1 + b - et * lam) ^ 2) ≠ 0)
    (hne1 : (1 - b) * lam * (2 * (1 + b) - et * lam) ≠ 0) :
    et ^ 2 * (1 + b) / ((1 - b) * ((1 + b) ^ 2 - (1 + b - et * lam) ^ 2)) = et * (1 + b) / ((1 - b) * lam * (2 * (1 + b) - et * lam)) := by
  grind

/-- For positive real roots z1 and z2 different from 1, the ratio (1 − z1·z2)/[(1 − z1)(1 − z2)], which is the reciprocal of the product of the effective step et/(1 − b) and the curvature lam, equals the mean of (1 + z)/(1 − z) over the two roots. -/
theorem inverse_effective_step_times_curvature_as_mean_over_roots (z1 z2 : ℝ) (hz1 : 0 < z1) (hz2 : 0 < z2) (hne : (1 - z1) * (1 - z2) ≠ 0)
    (hne1 : 1 - z1 ≠ 0) (hne2 : 1 - z2 ≠ 0) :
    (1 - z1 * z2) / ((1 - z1) * (1 - z2)) = ((1 + z1) / (1 - z1) + (1 + z2) / (1 - z2)) / 2 := by
  field_simp
  ring

end HeavyBallDescentOnAQuadratic
